import Mathlib

/-!
# Charging noise of a memory cell with reverse current through the access transistor

A cell capacitance C at temperature T charges from a fixed bit line through a subthreshold transistor. Independent Poisson electron crossings step its potential rise v up or down by stp = q/C (q: elementary charge) at rates jf = (I₀/q)·exp(−qv/kT) and jr = r·I₀/q. Here I₀ is the initial forward current and r = exp(−qΔ/kT), with Δ the bit line's initial headroom above the cell. Scaled time is tau = t·qI₀/(CkT), and u = 1 + tau.

Noise is assumed small. yfull is exp(q⟨v⟩/kT), with ⟨v⟩ the mean rise, and w is the ratio of net to forward current. To first order in r, the variance of v in units of kT/C is s0 + r·s1, with s0 the one-way result. In s1, s1a comes from reverse shot noise and s1b from the lagging mean. The fractional variance correction is r·Kf.
-/

open Real

namespace ChargingNoiseOfAMemoryCell

/-- For steps of ±stp at rates jf and jr, the rate-weighted change of v² is the sum of a drift term 2·v·stp·(jf − jr), in which the rates subtract, and a shot-noise term stp²·(jf + jr), in which they add. -/
theorem jump_rate_of_squared_potential (v jf jr stp : ℝ) (hv : 0 < v) (hjf : 0 < jf) (hjr : 0 < jr) (hstp : 0 < stp) :
    jf * ((v + stp) ^ 2 - v ^ 2) + jr * ((v - stp) ^ 2 - v ^ 2) = 2 * v * stp * (jf - jr) + stp ^ 2 * (jf + jr) := by
  ring

/-- The sum s1 of the reverse shot-noise term (u³ − 1)/(3u²) and the lag term (u − 1)²/(2u³) equals the one-way variance s0 = (1 − 1/u²)/2 multiplied by Kf = (2u³ + 2u² + 5u − 3)/(3u(u + 1)). -/
theorem first_order_variance_coefficient_factorizes (u Kf s0 s1a s1b s1 : ℝ) (hu : 0 < u)
    (eKf : Kf = (2 * u ^ 3 + 2 * u ^ 2 + 5 * u - 3) / (3 * u * (u + 1)))
    (es0 : s0 = (1 - 1 / u ^ 2) / 2) (es1a : s1a = (u ^ 3 - 1) / (3 * u ^ 2))
    (es1b : s1b = (u - 1) ^ 2 / (2 * u ^ 3)) (es1 : s1 = s1a + s1b) :
    s1 = Kf * s0 := by
  subst es1 es1b es1a es0 eKf
  field_simp
  ring

/-- With w = (1 − r)·exp(−r·tau), the function yfull = (1 − w)/r satisfies d(yfull)/d(tau) = 1 − r·yfull, the linear equation for the exponential of the scaled mean potential, for positive r and tau. -/
theorem closed_form_satisfies_mean_potential_equation (tau r w yfull : ℝ) (htau : 0 < tau) (hr : 0 < r) (ew : w = (1 - r) * exp ((-r) * tau))
    (eyfull : yfull = (1 - w) / r) :
    deriv (fun tau ↦ (1 - (1 - r) * exp ((-r) * tau)) / r) tau = 1 - r * yfull := by
  subst eyfull ew
  have hder : HasDerivAt (fun tau ↦ (1 - (1 - r) * exp ((-r) * tau)) / r) _ tau :=
    ((((hasDerivAt_id' _).const_mul (-r)).exp.const_mul (1 - r)).const_sub 1).div_const r
  rw [hder.deriv]
  field_simp
  ring

end ChargingNoiseOfAMemoryCell
